import Mathlib

/-!
# Derivatives of the Schottky envelope detector law

A zero-impedance source V cos θ drives a diode with current I_s[exp(v_d/(nV_T)) − 1], where v_d is the diode voltage, I_s the saturation current, n the ideality factor and V_T the thermal voltage. The diode feeds a load R_L in parallel with a bypass capacitor. In the periodic steady state with infinite capacitance, charge balance gives the detector law F = ln I₀(x), where F = y + ln(1 + rr·y) and I₀ is the modified Bessel function of order zero. Here x = V/(nV_T) is the reduced drive, y = V_o/(nV_T) is the reduced dc output for dc output voltage V_o, and rr = R_j/R_L is the loading, with R_j = nV_T/I_s the diode's differential resistance at zero bias. In the theorems, log is the natural logarithm, and y and rr are positive.
-/

open Real

namespace DerivativesOfTheSchottkyEnvelopeDetector

/-- For positive reduced output y and loading rr, the derivative of F = y + ln(1 + rr·y) with respect to y is 1 + rr/(1 + rr·y). -/
theorem detector_law_derivative_in_output (y rr : ℝ) (hy : 0 < y) (hrr : 0 < rr) :
    deriv (fun y ↦ y + log (1 + rr * y)) y = 1 + rr / (1 + rr * y) := by
  have hder : HasDerivAt (fun y ↦ y + log (1 + rr * y)) _ y :=
    (hasDerivAt_id' _).fun_add ((((hasDerivAt_id' _).const_mul rr).const_add 1).log (by positivity))
  rw [hder.deriv]
  ring

/-- For positive y and rr and nonzero ∂F/∂y, the quotient −(∂F/∂rr)/(∂F/∂y), which is the implicit-differentiation expression for the change of reduced output with loading at fixed drive, equals −y/(1 + rr + rr·y). -/
theorem implicit_derivative_quotient_for_output_versus_loading (y rr : ℝ) (hy : 0 < y) (hrr : 0 < rr) (hne : deriv (fun y ↦ y + log (1 + rr * y)) y ≠ 0) :
    (-deriv (fun rr ↦ y + log (1 + rr * y)) rr) / deriv (fun y ↦ y + log (1 + rr * y)) y = (-y) / (1 + rr + rr * y) := by
  have hder1 : HasDerivAt (fun rr ↦ y + log (1 + rr * y)) _ rr :=
    ((((hasDerivAt_id' _).mul_const y).const_add 1).log (by positivity)).const_add y
  have hder2 : HasDerivAt (fun y ↦ y + log (1 + rr * y)) _ y :=
    (hasDerivAt_id' _).fun_add ((((hasDerivAt_id' _).const_mul rr).const_add 1).log (by positivity))
  rw [hder1.deriv, hder2.deriv]
  field_simp
  ring

end DerivativesOfTheSchottkyEnvelopeDetector
